import Mathlib

/-!
# Condensation on an ion: excess pressure in a Thomson drop and comparison with a neutral drop

A spherical drop of incompressible, linearly dielectric liquid surrounds a central ion of charge qq in unpolarized vapor (Thomson model, SI units). The drop has radius r, constant surface tension gg, susceptibility chi and relative permittivity er; e0 is the vacuum permittivity. Ds, Es and Pls are the displacement, field and polarization just inside the surface. The excess pressure Pis is the liquid pressure there minus Pls·Es/2 minus the vapor pressure; its force-balance expression is a premise. Bs abbreviates qq²(1 − 1/er)/(32π²·e0). With ℓ³ = 2Bs/gg and y = ℓ/r, the excess pressure is gg(4y − y⁴)/(2ℓ). The variable s is the chemical potential difference driving condensation divided by 3gg·v/(2ℓ), where v is the molecular volume. A neutral, coreless drop of radius xℓ has free energy x² − s·x³/2 in units of 4π·gg·ℓ².
-/

open Real

namespace CondensationOnAnIonExcessPressure

/-- For a linear dielectric in the field of the ion, the excess pressure 2gg/r − Pls²/(2e0) − Pls·Es/2 equals 2gg/r − Bs/r⁴. -/
theorem excess_pressure_eq_capillary_minus_inverse_fourth_power (r qq gg e0 chi er Bs Ds Es Pls Pis : ℝ) (hr : 0 < r) (hqq : 0 < qq) (hgg : 0 < gg)
    (he0 : 0 < e0) (hchi : 0 < chi) (eer : er = 1 + chi)
    (eBs : Bs = qq ^ 2 * (1 - 1 / er) / (32 * π ^ 2 * e0)) (eDs : Ds = qq / (4 * π * r ^ 2))
    (eEs : Es = Ds / (e0 * er)) (ePls : Pls = e0 * (er - 1) * Es)
    (ePis : Pis = 2 * gg / r - Pls ^ 2 / (2 * e0) - Pls * Es / 2) :
    Pis = 2 * gg / r - Bs / r ^ 4 := by
  subst ePis ePls eEs eDs eBs eer
  field_simp
  ring

/-- The dipole force per unit area of the surface, Pls²/(2e0), is the fraction 1 − 1/er of the electrical term Bs/r⁴. -/
theorem surface_force_fraction_of_electrical_term (r qq e0 chi er Bs Ds Es Pls : ℝ) (hr : 0 < r) (hqq : 0 < qq) (he0 : 0 < e0)
    (hchi : 0 < chi) (hne : Bs / r ^ 4 ≠ 0) (eer : er = 1 + chi)
    (eBs : Bs = qq ^ 2 * (1 - 1 / er) / (32 * π ^ 2 * e0)) (eDs : Ds = qq / (4 * π * r ^ 2))
    (eEs : Es = Ds / (e0 * er)) (ePls : Pls = e0 * (er - 1) * Es) :
    Pls ^ 2 / (2 * e0) / (Bs / r ^ 4) = 1 - 1 / er := by
  subst ePls eEs eDs eBs eer
  field_simp
  ring

/-- For y > 0, the difference between 3 and the scaled excess pressure 4y − y⁴ factors as (y − 1)²(y² + 2y + 3). -/
theorem scaled_excess_pressure_gap_factorization (y : ℝ) (hy : 0 < y) :
    y ^ 4 + 3 - 4 * y = (y - 1) ^ 2 * (y ^ 2 + 2 * y + 3) := by
  ring

/-- For s > 0, the scaled free energy x² − s·x³/2 of a neutral drop has the value 16/(27s²) at the scaled radius x = 4/(3s). -/
theorem neutral_drop_free_energy_at_four_over_three_s (s : ℝ) (hs : 0 < s) :
    (4 / (3 * s)) ^ 2 - s * (4 / (3 * s)) ^ 3 / 2 = 16 / (27 * s ^ 2) := by
  field_simp
  ring

end CondensationOnAnIonExcessPressure
